import Mathlib

/-!
# Rectangular d-band model: level distance and stationary moments in a field

A transition metal at zero temperature has five d orbitals per atom and spin direction. The density of states of each spin is a rectangle of width Wd, the bandwidth in the bulk. The moment mz is the number of spin-up minus spin-down electrons per atom. Exchange is treated in mean field: with the Stoner parameter Jx it contributes the energy −Jx·mz²/4 per atom and shifts the spin-up and spin-down band centres by −Jx·mz/2 and +Jx·mz/2. Polarising the bands costs the energy Wd·mz²/20. A uniform magnetic field adds −b·mz, where b is the Bohr magneton times the field. A site with fewer neighbours than in the bulk, at the same neighbour distance, has the bandwidth Wd·s, where s is the square root of its coordination number divided by that of the bulk. Every site keeps the same number of d electrons.
-/

open Real

namespace RectangularDBandModelLevelDistance

/-- With the spin-up band full and 5 − mz electrons in the spin-down band, the highest occupied spin-down level minus the upper edge of the spin-up band equals mz·(Jx − Wd/5). -/
theorem spin_down_level_minus_full_spin_up_band_edge (Wd Jx mz : ℝ) (hWd : 0 < Wd) (hJx : 0 < Jx) (hmz : 0 < mz) :
    (-Wd) / 2 + (5 - mz) * Wd / 5 + Jx * mz / 2 - (Wd / 2 - Jx * mz / 2) = mz * (Jx - Wd / 5) := by
  ring

/-- For Wd ≠ 5Jx, the derivative with respect to mz of the magnetic energy per atom in the field is zero at mz = 10b/(Wd − 5Jx). -/
theorem magnetic_energy_in_field_stationary (Wd Jx b : ℝ) (hWd : 0 < Wd) (hJx : 0 < Jx) (hb : 0 < b) (hne : Wd - 5 * Jx ≠ 0) :
    deriv (fun mz ↦ (Wd / 20 - Jx / 4) * mz ^ 2 - b * mz) (10 * b / (Wd - 5 * Jx)) = 0 := by
  have hder : HasDerivAt (fun mz ↦ (Wd / 20 - Jx / 4) * mz ^ 2 - b * mz) _ (10 * b / (Wd - 5 * Jx)) :=
    (((hasDerivAt_id' _).fun_pow 2).const_mul (Wd / 20 - Jx / 4)).fun_sub ((hasDerivAt_id' _).const_mul b)
  rw [hder.deriv]
  grind

/-- The stationary value of the moment at a site of bandwidth Wd·s, divided by the stationary value in the bulk at the same field, equals (1 − 5Jx/Wd)/(s − 5Jx/Wd), provided that no denominator vanishes. -/
theorem ratio_of_stationary_moments_site_to_bulk (Wd Jx b s : ℝ) (hWd : 0 < Wd) (hJx : 0 < Jx) (hb : 0 < b) (hs : 0 < s)
    (hne : 10 * b / (Wd - 5 * Jx) ≠ 0) (hne1 : Wd * s - 5 * Jx ≠ 0) (hne2 : Wd - 5 * Jx ≠ 0)
    (hne3 : s - 5 * Jx / Wd ≠ 0) :
    10 * b / (Wd * s - 5 * Jx) / (10 * b / (Wd - 5 * Jx)) = (1 - 5 * Jx / Wd) / (s - 5 * Jx / Wd) := by
  field_simp

end RectangularDBandModelLevelDistance
